import Mathlib

/-!
# Force balance for the critical thickness of a strained film

A strained film of thickness h and its substrate share isotropic elasticity (shear modulus m, Poisson ratio v). A threading dislocation with Burgers vector length bs, laying a misfit segment, feels the force S·h − A(1 + ln(h/bs)): misfit work minus line energy (core length bs/e). Divided by S·bs, this is G = t − K(1 + ln t), with t = h/bs and K = A/(S·bs). The theorems write k or Kt for K, and x for t in G′.

Elsewhere x is the lateral coordinate and z the depth below the free surface. A screw line at x=0, depth s, with its opposite image gives the displacement u = bs/(2π)·[arctan((z+s)/x) − arctan((z−s)/x)].

For mixed dislocations, ff is the biaxial misfit strain, th the angle between Burgers vector and line, and r the cosine of the angle between Burgers vector and the line's in-plane normal.
-/

open Real

namespace ForceBalanceForTheCriticalThickness

/-- For x > 0 and z > 0, the shear stress σ_xy = m·∂u/∂x of the screw line and its image equals m·bs/(2π)·[(z−s)/(x² + (z−s)²) − (z+s)/(x² + (z+s)²)]. -/
theorem screw_with_image_stress_xy (x z s bs m : ℝ) (hx : 0 < x) (hz : 0 < z) (hs : 0 < s) (hbs : 0 < bs) (hm : 0 < m)
    (hne : x ^ 2 + (z - s) ^ 2 ≠ 0) :
    m * deriv (fun x ↦ bs / (2 * π) * (arctan ((z + s) / x) - arctan ((z - s) / x))) x = m * bs / (2 * π) * ((z - s) / (x ^ 2 + (z - s) ^ 2) - (z + s) / (x ^ 2 + (z + s) ^ 2)) := by
  have hder : HasDerivAt (fun x ↦ bs / (2 * π) * (arctan ((z + s) / x) - arctan ((z - s) / x))) _ x :=
    (((hasDerivAt_const _ (z + s)).fun_div (hasDerivAt_id' _) (by positivity)).arctan.fun_sub ((hasDerivAt_const _ (z - s)).fun_div (hasDerivAt_id' _) (by positivity)).arctan).const_mul (bs / (2 * π))
  rw [hder.deriv]
  field_simp
  ring

/-- For x > 0 and z > 0, the shear stress σ_zy = m·∂u/∂z of the screw line and its image equals m·bs/(2π)·[x/(x² + (z+s)²) − x/(x² + (z−s)²)]. -/
theorem screw_with_image_stress_zy (x z s bs m : ℝ) (hx : 0 < x) (hz : 0 < z) (hs : 0 < s) (hbs : 0 < bs) (hm : 0 < m)
    (hne : x ^ 2 + (z - s) ^ 2 ≠ 0) :
    m * deriv (fun z ↦ bs / (2 * π) * (arctan ((z + s) / x) - arctan ((z - s) / x))) z = m * bs / (2 * π) * (x / (x ^ 2 + (z + s) ^ 2) - x / (x ^ 2 + (z - s) ^ 2)) := by
  have hder : HasDerivAt (fun z ↦ bs / (2 * π) * (arctan ((z + s) / x) - arctan ((z - s) / x))) _ z :=
    ((((hasDerivAt_id' _).add_const s).div_const x).arctan.fun_sub (((hasDerivAt_id' _).sub_const s).div_const x).arctan).const_mul (bs / (2 * π))
  rw [hder.deriv]
  field_simp

/-- For x > 0, the shear strain ∂u/∂z of the screw line and its image vanishes at the surface z = 0, written as 1 + ∂u/∂z = 1. -/
theorem shear_strain_zy_vanishes_at_surface (x s bs : ℝ) (hx : 0 < x) (hs : 0 < s) (hbs : 0 < bs) :
    1 + deriv (fun z ↦ bs / (2 * π) * (arctan ((z + s) / x) - arctan ((z - s) / x))) 0 = 1 := by
  have hder : HasDerivAt (fun z ↦ bs / (2 * π) * (arctan ((z + s) / x) - arctan ((z - s) / x))) _ 0 :=
    ((((hasDerivAt_id' _).add_const s).div_const x).arctan.fun_sub (((hasDerivAt_id' _).sub_const s).div_const x).arctan).const_mul (bs / (2 * π))
  rw [hder.deriv]
  ring

/-- The derivative of the reduced force G = x − k(1 + ln x) with respect to the reduced thickness x is 1 − k/x. -/
theorem reduced_force_derivative (x k : ℝ) (hx : 0 < x) (hk : 0 < k) :
    deriv (fun x ↦ x - k * (1 + log x)) x = 1 - k / x := by
  have hder : HasDerivAt (fun x ↦ x - k * (1 + log x)) _ x :=
    (hasDerivAt_id' _).fun_sub ((((hasDerivAt_id' _).log (by positivity)).const_add 1).const_mul k)
  rw [hder.deriv]
  ring

/-- At the reduced thickness k, the reduced force G has the value −k·ln k. -/
theorem reduced_force_at_thickness_k (k : ℝ) (hk : 0 < k) :
    k - k * (1 + log k) = (-k) * log k := by
  ring

/-- For Kt = t/(1 + ln t), the value of K that balances the force at reduced thickness t, the logarithmic derivative (t/Kt)·dKt/dt equals 1/(1 + 1/ln t), provided ln t is neither 0 nor −1. -/
theorem log_derivative_of_balancing_k (t Kt : ℝ) (ht : 0 < t) (hne : 1 + log t ≠ 0) (hne1 : Kt ≠ 0) (hne2 : 1 + 1 / log t ≠ 0)
    (hne3 : log t ≠ 0) (eKt : Kt = t / (1 + log t)) :
    t * deriv (fun t ↦ t / (1 + log t)) t / Kt = 1 / (1 + 1 / log t) := by
  subst eKt
  have hder : HasDerivAt (fun t ↦ t / (1 + log t)) _ t :=
    (hasDerivAt_id' _).fun_div (((hasDerivAt_id' _).log (by positivity)).const_add 1) hne
  rw [hder.deriv]
  grind

/-- With Lamé constant 2m·v/(1 − 2v), both in-plane strains equal to ff and normal strain −2v·ff/(1 − v), the in-plane stress from Hooke's law equals 2m·ff·(1 + v)/(1 − v). -/
theorem equibiaxial_misfit_stress (m ff v : ℝ) (hm : 0 < m) (hff : 0 < ff) (hv : 0 < v) (hne : 1 - 2 * v ≠ 0)
    (hne1 : 1 - v ≠ 0) :
    2 * m * v / (1 - 2 * v) * (2 * ff - 2 * v * ff / (1 - v)) + 2 * m * ff = 2 * m * (1 + v) / (1 - v) * ff := by
  field_simp
  ring

/-- For a mixed dislocation with A = m·bs²(1 − v·cos² th)/(4π(1 − v)) and S = σ·bs·r, where σ = 2m·ff·(1 + v)/(1 − v), the ratio K = A/(S·bs) equals (1 − v·cos² th)/(8π·ff·(1 + v)·r). The shear modulus and the Burgers vector length cancel. -/
theorem k_of_mixed_dislocation (bs m r th ff v : ℝ) (hbs : 0 < bs) (hm : 0 < m) (hr : 0 < r) (hth : 0 < th)
    (hff : 0 < ff) (hv : 0 < v) (hne : 2 * m * (1 + v) / (1 - v) * ff * bs * r * bs ≠ 0)
    (hne1 : 4 * π * (1 - v) ≠ 0) (hne2 : 1 - v ≠ 0) :
    m * bs ^ 2 * (1 - v * (cos th) ^ 2) / (4 * π * (1 - v)) / (2 * m * (1 + v) / (1 - v) * ff * bs * r * bs) = (1 - v * (cos th) ^ 2) / (8 * π * ff * (1 + v) * r) := by
  field_simp
  ring

end ForceBalanceForTheCriticalThickness
